import Mathlib

/-!
# Judd points of the E × e and Rabi models: steps of the derivation

The linear E × e Hamiltonian (harmonic vibrations, energies in ħω) with coupling k and static term Δσz is tridiagonal at fixed vibronic angular momentum j. Continuation to j = 0 gives the Rabi chain of parity +1; parity −1 has −Δ instead of Δ. At energy E, the generating function f(z) of the rescaled eigenvector components obeys L = 0, where

L = (z+g)f′ + (gz+g²+j−s+gj/z)f + (Δ−gj/z)h,

with f′ = df/dz, h(z) = f(−z), g = k/√2 and s = E+g²−½. Near z = −g, f and h are treated as independent functions of t = z+g. On the baseline s = 1, Judd points are zeros of

P = (Δ+j)(4g²+Δ²−j²−1) + 2j.

L and P are taken as given. The variables gs, js, Ds, Es, ss stand for g, j, Δ, E, s; f1 is df/dt at t = 0. These and z are assumed positive. fp and fm are trial values f(z) for parities +1 and −1.
-/

open Real

namespace JuddPointsOfTheEE

/-- For f = z² and h = (−z)², L equals gz³ + (2 + j + ½ + Δ − E)z² + 2gz. In this even case the splitting enters as +Δ and the lowest term does not contain j. -/
theorem generating_equation_on_z_squared (z gs js Ds Es : ℝ) (hz : 0 < z) (hgs : 0 < gs) (hjs : 0 < js) (hDs : 0 < Ds)
    (hEs : 0 < Es) :
    (z + gs) * deriv (fun z ↦ z ^ 2) z + (gs * z + gs ^ 2 + js - (Es + gs ^ 2 - 1 / 2) + gs * js / z) * z ^ 2 + (Ds - gs * js / z) * (-z) ^ 2 = gs * z ^ 3 + (2 + js + 1 / 2 + Ds - Es) * z ^ 2 + 2 * gs * z := by
  have hder : HasDerivAt (fun z ↦ z ^ 2) _ z :=
    (hasDerivAt_id' _).fun_pow 2
  rw [hder.deriv]
  ring

/-- For f = z³ and h = (−z)³, L equals gz⁴ + (3 + j + ½ − Δ − E)z³ + g(3 + 2j)z². In this odd case the splitting enters as −Δ and the lowest term contains j. -/
theorem generating_equation_on_z_cubed (z gs js Ds Es : ℝ) (hz : 0 < z) (hgs : 0 < gs) (hjs : 0 < js) (hDs : 0 < Ds)
    (hEs : 0 < Es) :
    (z + gs) * deriv (fun z ↦ z ^ 3) z + (gs * z + gs ^ 2 + js - (Es + gs ^ 2 - 1 / 2) + gs * js / z) * z ^ 3 + (Ds - gs * js / z) * (-z) ^ 3 = gs * z ^ 4 + (3 + js + 1 / 2 - Ds - Es) * z ^ 3 + gs * (3 + 2 * js) * z ^ 2 := by
  have hder : HasDerivAt (fun z ↦ z ^ 3) _ z :=
    (hasDerivAt_id' _).fun_pow 3
  rw [hder.deriv]
  field_simp
  ring

/-- At the singular point z = −g, the coefficient of f in L equals −s, independently of j. -/
theorem coefficient_of_f_at_singular_point_eq_neg_s (gs js ss : ℝ) (hgs : 0 < gs) (hjs : 0 < js) (hss : 0 < ss) (hne : -gs ≠ 0) :
    gs * (-gs) + gs ^ 2 + js - ss + gs * js / (-gs) = -ss := by
  field_simp
  ring

/-- On the baseline s = 1, L vanishes at z = −g for f = Δ + j + f1·t and h equal to 1 at that point, whatever the positive slope f1. The statement is written as 1 + L = 1. -/
theorem leading_order_vanishes_on_baseline_one (gs js Ds f1 : ℝ) (hgs : 0 < gs) (hjs : 0 < js) (hDs : 0 < Ds) (hf1 : 0 < f1)
    (hne : 0 - gs ≠ 0) :
    1 + (0 * deriv (fun t ↦ Ds + js + f1 * t) 0 + (gs * (0 - gs) + gs ^ 2 + js - 1 + gs * js / (0 - gs)) * (Ds + js + f1 * 0) + (Ds - gs * js / (0 - gs)) * (1 + 0 * (2 * gs ^ 2 + 2 * js - 1 + Ds ^ 2 - js ^ 2) / (2 * gs))) = 1 := by
  have hder : HasDerivAt (fun t ↦ Ds + js + f1 * t) _ 0 :=
    ((hasDerivAt_id' _).const_mul f1).const_add (Ds + js)
  rw [hder.deriv]
  field_simp
  ring

/-- For the E × e problem without splitting, Δ = 0, the Judd polynomial P reduces to j(4g² − j² + 1). -/
theorem judd_polynomial_at_zero_splitting (gs js : ℝ) (hgs : 0 < gs) (hjs : 0 < js) :
    (0 + js) * (4 * gs ^ 2 + 0 ^ 2 - js ^ 2 - 1) + 2 * js = js * (4 * gs ^ 2 - js ^ 2 + 1) := by
  ring

/-- In the Rabi case j = 0, the Judd polynomial P reduces to Δ(4g² + Δ² − 1). -/
theorem judd_polynomial_in_rabi_case (gs Ds : ℝ) (hgs : 0 < gs) (hDs : 0 < Ds) :
    (Ds + 0) * (4 * gs ^ 2 + Ds ^ 2 - 0 ^ 2 - 1) + 2 * 0 = Ds * (4 * gs ^ 2 + Ds ^ 2 - 1) := by
  ring

/-- For j = 0, s = 1 and parity +1, the trial function f(z) = (2gz + 1 − 2g²)e^(−gz) + Δe^(gz) with h(z) = f(−z) gives L = (4g² + Δ² − 1)e^(−gz). This vanishes when 4g² + Δ² = 1. -/
theorem rabi_trial_function_residual_even_parity (z gs Ds fp : ℝ) (hz : 0 < z) (hgs : 0 < gs) (hDs : 0 < Ds)
    (efp : fp = (2 * gs * z + 1 - 2 * gs ^ 2) * exp ((-gs) * z) + Ds * exp (gs * z)) :
    (z + gs) * deriv (fun z ↦ (2 * gs * z + 1 - 2 * gs ^ 2) * exp ((-gs) * z) + Ds * exp (gs * z)) z + (gs * z + gs ^ 2 - 1) * fp + Ds * ((2 * gs * (-z) + 1 - 2 * gs ^ 2) * exp ((-gs) * (-z)) + Ds * exp (gs * (-z))) = (4 * gs ^ 2 + Ds ^ 2 - 1) * exp ((-gs) * z) := by
  subst efp
  have hder : HasDerivAt (fun z ↦ (2 * gs * z + 1 - 2 * gs ^ 2) * exp ((-gs) * z) + Ds * exp (gs * z)) _ z :=
    (((((hasDerivAt_id' _).const_mul (2 * gs)).add_const 1).sub_const (2 * gs ^ 2)).fun_mul ((hasDerivAt_id' _).const_mul (-gs)).exp).fun_add (((hasDerivAt_id' _).const_mul gs).exp.const_mul Ds)
  rw [hder.deriv]
  ring

/-- For j = 0, s = 1 and parity −1, where −Δ replaces Δ in L, the trial function f(z) = (2gz + 1 − 2g²)e^(−gz) − Δe^(gz) with h(z) = f(−z) gives L = (4g² + Δ² − 1)e^(−gz). This vanishes under the same condition 4g² + Δ² = 1 as for parity +1. -/
theorem rabi_trial_function_residual_odd_parity (z gs Ds fm : ℝ) (hz : 0 < z) (hgs : 0 < gs) (hDs : 0 < Ds)
    (efm : fm = (2 * gs * z + 1 - 2 * gs ^ 2) * exp ((-gs) * z) - Ds * exp (gs * z)) :
    (z + gs) * deriv (fun z ↦ (2 * gs * z + 1 - 2 * gs ^ 2) * exp ((-gs) * z) - Ds * exp (gs * z)) z + (gs * z + gs ^ 2 - 1) * fm - Ds * ((2 * gs * (-z) + 1 - 2 * gs ^ 2) * exp ((-gs) * (-z)) - Ds * exp (gs * (-z))) = (4 * gs ^ 2 + Ds ^ 2 - 1) * exp ((-gs) * z) := by
  subst efm
  have hder : HasDerivAt (fun z ↦ (2 * gs * z + 1 - 2 * gs ^ 2) * exp ((-gs) * z) - Ds * exp (gs * z)) _ z :=
    (((((hasDerivAt_id' _).const_mul (2 * gs)).add_const 1).sub_const (2 * gs ^ 2)).fun_mul ((hasDerivAt_id' _).const_mul (-gs)).exp).fun_sub (((hasDerivAt_id' _).const_mul gs).exp.const_mul Ds)
  rw [hder.deriv]
  ring

end JuddPointsOfTheEE
